import Mathlib

/-!
# Slope, depth and frequency of a physisorption well

A neutral molecule of mass m lies at distance z > 0 from a flat, rigid dielectric. Its potential energy is V(z) = As·exp(−bs·z) − Cs/z³, the sum of Pauli repulsion, with strength As and decay constant bs, and nonretarded dispersion attraction, with energy −Cs/z³. As, bs and Cs are positive.

The variable x is the reduced distance bs·z. With λ = As/(Cs·bs³) and f(x) = x⁴·exp(−x), the stationary points of V satisfy f(x) = 3/λ, and a stable minimum has x > 4.

In the last two theorems x is the reduced distance of the minimum. There the well depth D = −V and the angular frequency ω of small vibrations, given by mω² = V″(z), obey D/(Cs·bs³) = (x − 3)/x⁴ and mω²/(bs²·D) = 3(x − 4)/(x(x − 3)). These two expressions are taken as given.
-/

open Real

namespace SlopeDepthAndFrequencyOfA

/-- For z > 0, the slope dV/dz of the potential equals the magnitude 3·Cs/z⁴ of the attractive force times 1 − (λ/3)·f(bs·z). -/
theorem potential_slope_factored (z As bs Cs : ℝ) (hz : 0 < z) (hAs : 0 < As) (hbs : 0 < bs) (hCs : 0 < Cs) :
    deriv (fun z ↦ As * exp ((-bs) * z) - Cs / z ^ 3) z = 3 * Cs / z ^ 4 * (1 - As / (3 * Cs * bs ^ 3) * (bs * z) ^ 4 * exp ((-bs) * z)) := by
  have hder : HasDerivAt (fun z ↦ As * exp ((-bs) * z) - Cs / z ^ 3) _ z :=
    (((hasDerivAt_id' _).const_mul (-bs)).exp.const_mul As).fun_sub ((hasDerivAt_const _ Cs).fun_div ((hasDerivAt_id' _).fun_pow 3) (by positivity))
  rw [hder.deriv]
  field_simp
  ring

/-- For x > 0, the function f(x) = x⁴·exp(−x) in the condition for a stationary point has derivative x³·(4 − x)·exp(−x). -/
theorem stationary_point_function_derivative (x : ℝ) (hx : 0 < x) :
    deriv (fun x ↦ x ^ 4 * exp (-x)) x = x ^ 3 * (4 - x) * exp (-x) := by
  have hder : HasDerivAt (fun x ↦ x ^ 4 * exp (-x)) _ x :=
    ((hasDerivAt_id' _).fun_pow 4).fun_mul (hasDerivAt_id' _).fun_neg.exp
  rw [hder.deriv]
  ring

/-- For x > 0, the expression (x − 3)/x⁴ for the reduced well depth D/(Cs·bs³) has derivative −3(x − 4)/x⁵ with respect to the reduced position x of the minimum. -/
theorem reduced_depth_derivative (x : ℝ) (hx : 0 < x) :
    deriv (fun x ↦ (x - 3) / x ^ 4) x = (-3) * (x - 4) / x ^ 5 := by
  have hder : HasDerivAt (fun x ↦ (x - 3) / x ^ 4) _ x :=
    ((hasDerivAt_id' _).sub_const 3).fun_div ((hasDerivAt_id' _).fun_pow 4) (by positivity)
  rw [hder.deriv]
  field_simp
  ring

/-- For x > 0 and x ≠ 3, the expression 3(x − 4)/(x(x − 3)) for the ratio mω²/(bs²·D) equals 1/3 minus (x − 6)²/(3x(x − 3)). -/
theorem frequency_depth_ratio_completed_square (x : ℝ) (hx : 0 < x) (hne : x * (x - 3) ≠ 0) (hne1 : 3 * x * (x - 3) ≠ 0) :
    3 * (x - 4) / (x * (x - 3)) = 1 / 3 - (x - 6) ^ 2 / (3 * x * (x - 3)) := by
  grind

end SlopeDepthAndFrequencyOfA
